import Mathlib

/-!
# Interaction parameters and the Gibbs–Duhem equation for two solutes

A liquid at constant temperature and pressure consists of solvent 1 and solutes 2 and 3, with activity coefficients γ₁, γ₂, γ₃. The solute mole fractions are x (solute 2) and y (solute 3); the solvent has 1 − x − y. The constants p = ε₂₂, q = ε₂₃, m = ε₃₂ and r = ε₃₃ are interaction parameters: εᵢⱼ is the derivative of ln γᵢ with respect to the mole fraction of solute j, at infinite dilution. Where m is absent, ε₃₂ = ε₂₃ = q.

The Wagner series takes ln γ₂ = l2 + px + qy and ln γ₃ = l3 + mx + ry, where l2 and l3 are the values at infinite dilution. The unified form takes ln γ₁ = −(px² + 2qxy + ry²)/2 and adds this term to both solute expressions. The amounts of the components are n1, n2, n3; Gᵉˣ is the excess Gibbs energy assumed for the unified form.
-/

open Real

namespace InteractionParametersAndTheGibbsDuhem

/-- The Wagner series and the Gibbs–Duhem equation prescribe the slopes of ln γ₁ along x and y. The y-derivative of the first slope minus the x-derivative of the second, times (1 − x − y)², equals (1 − x − y)(q − m) + x(q − p) + y(r − m). -/
theorem wagner_solvent_cross_derivative_difference (x y p q r m : ℝ) (hx : 0 < x) (hy : 0 < y) (hne : 1 - x - y ≠ 0) :
    (1 - x - y) ^ 2 * (deriv (fun y ↦ (-(p * x + m * y)) / (1 - x - y)) y - deriv (fun x ↦ (-(q * x + r * y)) / (1 - x - y)) x) = (1 - x - y) * (q - m) + x * (q - p) + y * (r - m) := by
  have hder1 : HasDerivAt (fun y ↦ (-(p * x + m * y)) / (1 - x - y)) _ y :=
    (((hasDerivAt_id' _).const_mul m).const_add (p * x)).fun_neg.fun_div ((hasDerivAt_id' _).const_sub (1 - x)) hne
  have hder2 : HasDerivAt (fun x ↦ (-(q * x + r * y)) / (1 - x - y)) _ x :=
    (((hasDerivAt_id' _).const_mul q).add_const (r * y)).fun_neg.fun_div (((hasDerivAt_id' _).const_sub 1).sub_const y) hne
  rw [hder1.deriv, hder2.deriv]
  field_simp
  ring

/-- If ln γ₁ is taken from the unified form but the solute coefficients from the Wagner series, the Gibbs–Duhem sum for changes of x at fixed y equals (x + y)(px + qy). -/
theorem gibbs_duhem_residual_of_wagner_solutes_with_unified_solvent (x y p q r : ℝ) (hx : 0 < x) (hy : 0 < y) :
    (1 - x - y) * deriv (fun x ↦ (-(p * x ^ 2 + 2 * q * x * y + r * y ^ 2)) / 2) x + x * p + y * q = (x + y) * (p * x + q * y) := by
  have hder : HasDerivAt (fun x ↦ (-(p * x ^ 2 + 2 * q * x * y + r * y ^ 2)) / 2) _ x :=
    (((((hasDerivAt_id' _).fun_pow 2).const_mul p).fun_add (((hasDerivAt_id' _).const_mul (2 * q)).mul_const y)).add_const (r * y ^ 2)).fun_neg.div_const 2
  rw [hder.deriv]
  ring

/-- The derivative of Gᵉˣ/RT with respect to the solvent amount n1 is the ln γ₁ of the unified form, written in amounts. -/
theorem excess_gibbs_deriv_solvent_amount (p q r l2 l3 n1 n2 n3 : ℝ) (hn1 : 0 < n1) (hn2 : 0 < n2) (hn3 : 0 < n3) :
    deriv (fun n1 ↦ n2 * l2 + n3 * l3 + (p * n2 ^ 2 + 2 * q * n2 * n3 + r * n3 ^ 2) / (2 * (n1 + n2 + n3))) n1 = (-(p * n2 ^ 2 + 2 * q * n2 * n3 + r * n3 ^ 2)) / (2 * (n1 + n2 + n3) ^ 2) := by
  have hder : HasDerivAt (fun n1 ↦ n2 * l2 + n3 * l3 + (p * n2 ^ 2 + 2 * q * n2 * n3 + r * n3 ^ 2) / (2 * (n1 + n2 + n3))) _ n1 :=
    ((hasDerivAt_const _ (p * n2 ^ 2 + 2 * q * n2 * n3 + r * n3 ^ 2)).fun_div ((((hasDerivAt_id' _).add_const n2).add_const n3).const_mul 2) (by positivity)).const_add (n2 * l2 + n3 * l3)
  rw [hder.deriv]
  field_simp
  ring

/-- The derivative of Gᵉˣ/RT with respect to the amount n2 is the ln γ₂ of the unified form, written in amounts. -/
theorem excess_gibbs_deriv_solute_two_amount (p q r l2 l3 n1 n2 n3 : ℝ) (hn1 : 0 < n1) (hn2 : 0 < n2) (hn3 : 0 < n3) :
    deriv (fun n2 ↦ n2 * l2 + n3 * l3 + (p * n2 ^ 2 + 2 * q * n2 * n3 + r * n3 ^ 2) / (2 * (n1 + n2 + n3))) n2 = l2 + (p * n2 + q * n3) / (n1 + n2 + n3) - (p * n2 ^ 2 + 2 * q * n2 * n3 + r * n3 ^ 2) / (2 * (n1 + n2 + n3) ^ 2) := by
  have hder : HasDerivAt (fun n2 ↦ n2 * l2 + n3 * l3 + (p * n2 ^ 2 + 2 * q * n2 * n3 + r * n3 ^ 2) / (2 * (n1 + n2 + n3))) _ n2 :=
    (((hasDerivAt_id' _).mul_const l2).add_const (n3 * l3)).fun_add ((((((hasDerivAt_id' _).fun_pow 2).const_mul p).fun_add (((hasDerivAt_id' _).const_mul (2 * q)).mul_const n3)).add_const (r * n3 ^ 2)).fun_div ((((hasDerivAt_id' _).const_add n1).add_const n3).const_mul 2) (by positivity))
  rw [hder.deriv]
  field_simp
  ring

/-- The derivative of Gᵉˣ/RT with respect to the amount n3 is the ln γ₃ of the unified form, written in amounts. -/
theorem excess_gibbs_deriv_solute_three_amount (p q r l2 l3 n1 n2 n3 : ℝ) (hn1 : 0 < n1) (hn2 : 0 < n2) (hn3 : 0 < n3) :
    deriv (fun n3 ↦ n2 * l2 + n3 * l3 + (p * n2 ^ 2 + 2 * q * n2 * n3 + r * n3 ^ 2) / (2 * (n1 + n2 + n3))) n3 = l3 + (q * n2 + r * n3) / (n1 + n2 + n3) - (p * n2 ^ 2 + 2 * q * n2 * n3 + r * n3 ^ 2) / (2 * (n1 + n2 + n3) ^ 2) := by
  have hder : HasDerivAt (fun n3 ↦ n2 * l2 + n3 * l3 + (p * n2 ^ 2 + 2 * q * n2 * n3 + r * n3 ^ 2) / (2 * (n1 + n2 + n3))) _ n3 :=
    (((hasDerivAt_id' _).mul_const l3).const_add (n2 * l2)).fun_add (((((hasDerivAt_id' _).const_mul (2 * q * n2)).const_add (p * n2 ^ 2)).fun_add (((hasDerivAt_id' _).fun_pow 2).const_mul r)).fun_div (((hasDerivAt_id' _).const_add (n1 + n2)).const_mul 2) (by positivity))
  rw [hder.deriv]
  field_simp
  ring

end InteractionParametersAndTheGibbsDuhem
